import Mathlib

/-!
# Oxygen demand of CHF₃ etching of silicon nitride and oxynitride

A CHF₃ plasma etches a film with z nitrogen atoms and w oxygen atoms per silicon atom. The premises are that all fluorine leaves as SiF₄, all nitrogen as HCN, the remaining carbon as CO and the remaining hydrogen as H₂, and that nothing accumulates on the surface. Each consumed CHF₃ molecule then removes 3/4 of a silicon atom, releasing 3z/4 nitrogen and 3w/4 oxygen atoms. The O₂ demand per consumed CHF₃ molecule is therefore (1 − 3(z + w)/4)/2; a negative value means that the film releases surplus oxygen. For an oxygen-free nitride, w = 0, and this product set requires z ≤ 4/3, with z = 4/3 for Si₃N₄. For an oxynitride with four-valent silicon, three-valent nitrogen and two-valent oxygen, 3z + 2w = 4, so z = (4 − 2w)/3. The theorems are algebraic simplifications of this demand.
-/

open Real

namespace OxygenDemandOfChfEtchingOf

/-- For an oxygen-free nitride with N/Si ratio z > 0, the expression (1 − 3z/4)/2 for the O₂ demand per CHF₃ molecule equals 3/8 times 4/3 − z, the nitrogen deficit per silicon atom relative to Si₃N₄. -/
theorem nitride_oxygen_demand_proportional_to_nitrogen_deficit (z : ℝ) (hz : 0 < z) :
    (1 - 3 * z / 4) / 2 = 3 / 8 * (4 / 3 - z) := by
  ring

/-- For an oxynitride with O/Si ratio w > 0 and N/Si ratio (4 − 2w)/3, the expression for the O₂ demand per CHF₃ molecule equals −w/8, an oxygen surplus equivalent to w/8 molecules of O₂. -/
theorem oxynitride_oxygen_demand_eq_neg_oxygen_content_div_eight (w : ℝ) (hw : 0 < w) :
    (1 - 3 * ((4 - 2 * w) / 3 + w) / 4) / 2 = (-w) / 8 := by
  ring

end OxygenDemandOfChfEtchingOf
